import Mathlib

/-!
# Energies of a Landau–Pekar polaron with an exponential trial function

An excess electron in a polar oxide, modelled as an isotropic continuum with a parabolic band, deforms the lattice and is attracted by the deformation. The ions are classical, at rest, harmonic and linearly coupled to the electron. The deformation has s times its relaxed amplitude; W is the stored lattice energy at s = 1, where the attraction energy is −2W.

The trial function is proportional to e^(−r/b). m is the band mass divided by the free electron mass, and 1/k = 1/ε∞ − 1/εs, with ε∞ the relative permittivity for undisplaced ions and εs that for relaxed ions. bp is the length b, in Bohr radii, that minimizes the total energy with relaxed ions. Energies in the theorems with k and m are in hartrees, counted from the conduction-band bottom of the undeformed oxide.
-/

open Real

namespace EnergiesOfALandauPekarPolaron

/-- The sum of the stored lattice energy W s² and the attraction energy −2W s has zero derivative with respect to s at the relaxed amplitude s = 1. -/
theorem lattice_plus_attraction_energy_stationary_at_relaxed_amplitude (W : ℝ) (hW : 0 < W) :
    deriv (fun s ↦ W * s ^ 2 - 2 * W * s) 1 = 0 := by
  have hder : HasDerivAt (fun s ↦ W * s ^ 2 - 2 * W * s) _ 1 :=
    (((hasDerivAt_id' _).fun_pow 2).const_mul W).fun_sub ((hasDerivAt_id' _).const_mul (2 * W))
  rw [hder.deriv]
  ring

/-- At b = bp, the kinetic energy, the attraction energy and the stored lattice energy add up to −25m/(512k²). -/
theorem polaron_total_energy_at_bp (k m bp : ℝ) (hk : 0 < k) (hm : 0 < m) (ebp : bp = 16 * k / (5 * m)) :
    1 / (2 * m * bp ^ 2) - 5 / (16 * k * bp) = (-25) * m / (512 * k ^ 2) := by
  subst ebp
  field_simp
  ring

/-- At b = bp, the electron level, which is the kinetic energy plus the full attraction energy without the stored lattice energy, equals −75m/(512k²). -/
theorem electron_level_at_bp (k m bp : ℝ) (hk : 0 < k) (hm : 0 < m) (ebp : bp = 16 * k / (5 * m)) :
    1 / (2 * m * bp ^ 2) - 5 / (8 * k * bp) = (-75) * m / (512 * k ^ 2) := by
  subst ebp
  field_simp
  ring

end EnergiesOfALandauPekarPolaron
